import Mathlib

/-!
# Rate-and-state friction of a spring-driven pad: identities for the stability of steady sliding

A polishing-pad patch of mass m, pressed on an oxide film with constant normal force N, is pulled through a holder of stiffness k whose far end moves at constant speed Vp. All contacts share one sliding speed V and age θ. The friction coefficient is μ = m0 + a·ln(V/V0) + b·ln(V0·θ/D), and the aging law is dθ/dt = 1 − V·θ/D. Here t is time, m0 the reference friction coefficient, V0 the reference speed, D the characteristic slip length, and a and b weight the speed and age terms. Departures from steady sliding are u = ln(V/Vp) and w = ln(Vp·θ/D). The scaled stiffness is kap = k·D/N and the scaled mass is M = m·Vp²/(N·D). With inertia, small perturbations proportional to exp(λ·Vp·t/D) obey the characteristic cubic Mλ³ + (M+a)λ² + (a+kap−b)λ + kap = 0.
-/

open Real

namespace RateAndStateFrictionOfA

/-- With V = Vp·exp(u) and θ = (D/Vp)·exp(w), the aging rate 1 − V·θ/D divided by the age θ equals (Vp/D)·(exp(−w) − exp(u)). -/
theorem aging_rate_over_age_in_log_variables (Vp D u w : ℝ) (hVp : 0 < Vp) (hD : 0 < D) :
    (1 - Vp * exp u * (D / Vp) * exp w / D) / (D / Vp * exp w) = Vp / D * (exp (-w) - exp u) := by
  simp only [Real.exp_add, Real.exp_sub, Real.exp_neg]
  field_simp

/-- Along the particular path u = t², w = t³, with t taken as a positive pure number, the derivative of the friction coefficient with respect to t is a·2t + b·3t². -/
theorem friction_rate_along_quadratic_cubic_path (a b Vp D V0 t m0 : ℝ) (ha : 0 < a) (hb : 0 < b) (hVp : 0 < Vp) (hD : 0 < D)
    (hV0 : 0 < V0) (ht : 0 < t) (hm0 : 0 < m0) :
    deriv (fun t ↦ m0 + a * log (Vp * exp (t ^ 2) / V0) + b * log (V0 * (D / Vp) * exp (t ^ 3) / D)) t = a * 2 * t + b * 3 * t ^ 2 := by
  have hder : HasDerivAt (fun t ↦ m0 + a * log (Vp * exp (t ^ 2) / V0) + b * log (V0 * (D / Vp) * exp (t ^ 3) / D)) _ t :=
    (((((((hasDerivAt_id' _).fun_pow 2).exp.const_mul Vp).div_const V0).log (by positivity)).const_mul a).const_add m0).fun_add ((((((hasDerivAt_id' _).fun_pow 3).exp.const_mul (V0 * (D / Vp))).div_const D).log (by positivity)).const_mul b)
  rw [hder.deriv]
  field_simp
  ring

/-- For the characteristic cubic with inertia, the product of the two middle coefficients minus the product of the outer two equals a·kap − (b − a)·(a + M). -/
theorem routh_hurwitz_product_difference_with_inertia (a b kap M : ℝ) (ha : 0 < a) (hb : 0 < b) (hkap : 0 < kap) (hM : 0 < M) :
    (M + a) * (a + kap - b) - M * kap = a * kap - (b - a) * (a + M) := by
  ring

end RateAndStateFrictionOfA
